import Mathlib

/-!
# Microwave ignition of a gas in a narrow tube: electron drift, heating and wall loss

A few electrons in a gas-filled tube are heated by a uniform microwave field √2·E_rms·cos(om·t), with time t and angular frequency om, and diffuse to an absorbing wall. They have mass ms and charge −qs. Elastic collisions at the speed-independent frequency nu randomize their direction. Ef is the root-mean-square field E_rms in the first two theorems, but the effective field E_rms/√(1 + om²/nu²) in the third. The ionization energy is es, and Ls is the diffusion length (tube radius divided by 2.405).

Heating is a random walk in velocity with diffusion coefficient K = nu·⟨Δ²⟩/6, where ⟨Δ²⟩ is the mean square velocity change per free flight. At the ignition threshold, the density in velocity space is g(x)/x, with x the speed divided by w_i = √(2·es/ms). It obeys g″ = b²x²g, where b² = w_i⁴/(3·nu·K·Ls²).
-/

open Real

namespace MicrowaveIgnitionOfAGasIn

/-- For t > 0, the mean electron velocity w_d = −(√2·qs·Ef/ms)·(nu·cos(om·t) + om·sin(om·t))/(nu² + om²) satisfies ms·dw_d/dt = −√2·qs·Ef·cos(om·t) − ms·nu·w_d, Newton's law with the electric force and collisional friction. Here Ef is the root-mean-square field. -/
theorem drift_velocity_solves_equation_of_motion (t nu om Ef ms qs : ℝ) (ht : 0 < t) (hnu : 0 < nu) (hom : 0 < om) (hEf : 0 < Ef)
    (hms : 0 < ms) (hqs : 0 < qs) :
    ms * deriv (fun t ↦ (-√2) * qs * Ef / ms * (nu * cos (om * t) + om * sin (om * t)) / (nu ^ 2 + om ^ 2)) t = (-√2) * qs * Ef * cos (om * t) + nu * √2 * qs * Ef * (nu * cos (om * t) + om * sin (om * t)) / (nu ^ 2 + om ^ 2) := by
  have hder : HasDerivAt (fun t ↦ (-√2) * qs * Ef / ms * (nu * cos (om * t) + om * sin (om * t)) / (nu ^ 2 + om ^ 2)) _ t :=
    (((((hasDerivAt_id' _).const_mul om).cos.const_mul nu).fun_add (((hasDerivAt_id' _).const_mul om).sin.const_mul om)).const_mul ((-√2) * qs * Ef / ms)).div_const (nu ^ 2 + om ^ 2)
  rw [hder.deriv]
  field_simp
  ring

/-- With ⟨Δ²⟩ = (2·qs²·Ef²/(ms²·om²))·om²/(nu² + om²) and Ef the root-mean-square field, the random-walk heating rate 3·ms·K = 3·ms·nu·⟨Δ²⟩/6 equals qs²·Ef²·nu/(ms·(nu² + om²)), the expression for the mean power absorbed per electron. -/
theorem random_walk_heating_rate_eq_absorbed_power (nu om Ef ms qs : ℝ) (hnu : 0 < nu) (hom : 0 < om) (hEf : 0 < Ef) (hms : 0 < ms)
    (hqs : 0 < qs) :
    3 * ms * nu / 6 * (2 * qs ^ 2 * Ef ^ 2 / (ms ^ 2 * om ^ 2)) * om ^ 2 / (nu ^ 2 + om ^ 2) = qs ^ 2 * Ef ^ 2 * nu / (ms * (nu ^ 2 + om ^ 2)) := by
  field_simp
  ring

/-- With w_i² = 2·es/ms and K = qs²·Ef²/(3·ms²·nu), where Ef is the effective field, the parameter b² = w_i⁴/(3·nu·K·Ls²) equals (2·es/(qs·Ef·Ls))². -/
theorem distribution_parameter_sq_in_terms_of_effective_field (nu Ef ms qs Ls es : ℝ) (hnu : 0 < nu) (hEf : 0 < Ef) (hms : 0 < ms) (hqs : 0 < qs)
    (hLs : 0 < Ls) (hes : 0 < es) :
    (2 * es / ms) ^ 2 / (3 * nu * (qs ^ 2 * Ef ^ 2 / (3 * ms ^ 2 * nu)) * Ls ^ 2) = (2 * es / (qs * Ef * Ls)) ^ 2 := by
  field_simp

end MicrowaveIgnitionOfAGasIn
